import Mathlib

/-!
# Dopant dose with a finite surface-transfer coefficient: ramp model and Laplace-transformed flux

From time t = 0, a gas dopes a deep, initially undoped solid of constant diffusivity Ds. Concentrations are in units of the gas-equilibrium concentration. The inward flux, hh·(1 − surface concentration), with hh the surface-transfer coefficient, equals both the diffusive flux at the surface and the growth rate of the dose (dopant per area). A pinned surface has concentration 1.

The models are a well-mixed cell of thickness L; a ramp falling linearly to zero at depth w, with y = 1 + w·hh/Ds; and a profile proportional to f(x/w) at depth x, where f(0) = 1, f′(0) = −1 and sh is the area under f. For the full diffusion equation, sv is the Laplace variable conjugate to t, and the transformed flux is √(Ds·sv) times the transformed surface concentration.
-/

open Real

namespace DopantDoseWithAFiniteSurface

/-- The dose L·(1 − exp(−hh·t/L)) of the well-mixed cell grows at a rate equal to hh times one minus the cell's concentration, 1 − exp(−hh·t/L). -/
theorem fixed_cell_dose_satisfies_balance (t hh L : ℝ) (ht : 0 < t) (hhh : 0 < hh) (hL : 0 < L) :
    deriv (fun t ↦ L * (1 - exp ((-hh) * t / L))) t = hh * (1 - (1 - exp ((-hh) * t / L))) := by
  have hder : HasDerivAt (fun t ↦ L * (1 - exp ((-hh) * t / L))) _ t :=
    ((((hasDerivAt_id' _).const_mul (-hh)).div_const L).exp.const_sub 1).const_mul L
  rw [hder.deriv]
  field_simp
  ring

/-- With surface concentration w/(w + Ds/hh), the flux delivered by the gas equals the diffusive flux down the ramp, Ds times the surface concentration divided by w. -/
theorem ramp_surface_concentration_balances_fluxes (Ds hh w : ℝ) (hDs : 0 < Ds) (hhh : 0 < hh) (hw : 0 < w) :
    hh * (1 - w / (w + Ds / hh)) = Ds * (w / (w + Ds / hh)) / w := by
  field_simp
  ring

/-- With surface concentration w/(w + Ds/hh), the flux delivered by the gas is the reciprocal of the sum of the surface resistance 1/hh and the solid's resistance w/Ds. -/
theorem ramp_flux_through_series_resistances (Ds hh w : ℝ) (hDs : 0 < Ds) (hhh : 0 < hh) (hw : 0 < w) :
    hh * (1 - w / (w + Ds / hh)) = 1 / (1 / hh + w / Ds) := by
  field_simp
  ring

/-- The ramp's dose in units of Ds/hh is (y − 1)²/(2y). Its derivative with respect to y, multiplied by y (the total resistance in units of 1/hh), equals (y² − 1)/(2y). -/
theorem ramp_dose_derivative_times_total_resistance (y : ℝ) (hy : 0 < y) :
    y * deriv (fun y ↦ (y - 1) ^ 2 / (2 * y)) y = (y ^ 2 - 1) / (2 * y) := by
  have hder : HasDerivAt (fun y ↦ (y - 1) ^ 2 / (2 * y)) _ y :=
    (((hasDerivAt_id' _).sub_const 1).fun_pow 2).fun_div ((hasDerivAt_id' _).const_mul 2) (by positivity)
  rw [hder.deriv]
  field_simp
  ring

/-- For a ramp with pinned surface and depth 2√(Ds·t), the dose, which is half the depth, grows at a rate equal to the diffusive flux, Ds divided by the depth. -/
theorem pinned_ramp_dose_satisfies_balance (t Ds : ℝ) (ht : 0 < t) (hDs : 0 < Ds) :
    deriv (fun t ↦ 2 * √(Ds * t) / 2) t = Ds / (2 * √(Ds * t)) := by
  have hder : HasDerivAt (fun t ↦ 2 * √(Ds * t) / 2) _ t :=
    ((((hasDerivAt_id' _).const_mul Ds).sqrt (by positivity)).const_mul 2).div_const 2
  rw [hder.deriv]
  ring

/-- The transformed flux, √(Ds·sv) times the transformed surface concentration hh/(sv·(hh + √(Ds·sv))), equals 1/sv divided by the sum of the resistances 1/hh and 1/√(Ds·sv). -/
theorem laplace_flux_through_series_resistances (Ds hh sv : ℝ) (hDs : 0 < Ds) (hhh : 0 < hh) (hsv : 0 < sv) :
    √(Ds * sv) * hh / (sv * (hh + √(Ds * sv))) = 1 / sv / (1 / hh + 1 / √(Ds * sv)) := by
  field_simp
  ring

/-- For a profile with pinned surface and shape area sh, the dose √(2·sh·Ds·t) grows at a rate equal to the diffusive flux, Ds divided by the depth √(2·sh·Ds·t)/sh. -/
theorem pinned_general_shape_dose_satisfies_balance (t Ds sh : ℝ) (ht : 0 < t) (hDs : 0 < Ds) (hsh : 0 < sh) :
    deriv (fun t ↦ √(2 * sh * Ds * t)) t = Ds / (√(2 * sh * Ds * t) / sh) := by
  have hder : HasDerivAt (fun t ↦ √(2 * sh * Ds * t)) _ t :=
    ((hasDerivAt_id' _).const_mul (2 * sh * Ds)).sqrt (by positivity)
  rw [hder.deriv]
  field_simp

end DopantDoseWithAFiniteSurface
